import Mathlib

/-!
# Inverter delay for a fast input ramp

An inverter discharges a constant capacitance C while its input rises linearly from 0 to the supply voltage V in the time T. The n-channel transistor follows the alpha-power law with index a and stays saturated until the output reaches V/2. The p-channel current and the input-output coupling are neglected, and the output does not cross V/2 before the ramp ends. The delay runs from the input's crossing of V/2 to the output's, and is tau + T·(1/2 − (1 − v)/(1 + a)).

Here v is the threshold voltage divided by V, w = 1 − v, and b = (1 − v)/(1 + a). The time tau = C·V/(2·I) is what the saturation current I at full gate drive needs to discharge the output from V to V/2.
-/

open Real

namespace InverterDelayForAFastInput

/-- The ramp's contribution to the output crossing time, in units of the ramp duration, is 1 − w/(1 + a), which equals (a + 1 − w)/(1 + a). -/
theorem ramp_part_of_crossing_time (w a : ℝ) (hw : 0 < w) (ha : 0 < a) :
    1 - w / (1 + a) = (a + 1 - w) / (1 + a) := by
  field_simp
  ring

/-- For a ramp of duration tau/b, the longest for which the delay formula holds, the formula gives half the ramp duration. -/
theorem delay_at_longest_fast_ramp (b tau : ℝ) (hb : 0 < b) (htau : 0 < tau) :
    tau + tau / b * (1 / 2 - b) = tau / (2 * b) := by
  field_simp
  ring

/-- The derivative of the delay with respect to the threshold ratio v, with tau, T and a held fixed, is T/(1 + a). -/
theorem deriv_delay_wrt_threshold_ratio (a v T tau : ℝ) (ha : 0 < a) (hv : 0 < v) (hT : 0 < T) (htau : 0 < tau) :
    deriv (fun v ↦ tau + T * (1 / 2 - (1 - v) / (1 + a))) v = T / (1 + a) := by
  have hder : HasDerivAt (fun v ↦ tau + T * (1 / 2 - (1 - v) / (1 + a))) _ v :=
    (((((hasDerivAt_id' _).const_sub 1).div_const (1 + a)).const_sub (1 / 2)).const_mul T).const_add tau
  rw [hder.deriv]
  ring

end InverterDelayForAFastInput
